import Mathlib

/-!
# Poisson photon emission by a classical current: the mean count and a suddenly stopped charge

A prescribed, conserved classical current drives the photon vacuum into a coherent state (Heaviside–Lorentz units, ħ = c = 1). The photon count in a region of wave vectors k has generating function exp((z − 1)N), with z its variable and N the summed squared moduli of the region's coherent amplitudes.

The example is a charge q (q² = 4πα, α the fine-structure constant) stopped suddenly from speed b. For a photon of frequency w, with u the cosine of its angle to the velocity, the Fourier-transformed current and charge densities satisfy |J|² = q²b²/(w − wbu)² and |J⁰|² = q²(1/(w − wbu) − 1/w)². The mean photon number is the integral of |J|² − |J⁰|² with measure d³k/((2π)³·2w), where d³k = 2πw² dw du after azimuthal integration. In the last theorem alone, w is instead the substitution variable 1 − bu.
-/

open Real

namespace PoissonPhotonEmissionByAClassical

/-- The derivative of the generating function exp((z − 1)N) at z = 1, which is the mean photon number, equals N. -/
theorem generating_function_deriv_at_one_eq_mean (N : ℝ) (hN : 0 < N) :
    deriv (fun z ↦ exp ((z - 1) * N)) 1 = N := by
  have hder : HasDerivAt (fun z ↦ exp ((z - 1) * N)) _ 1 :=
    (((hasDerivAt_id' _).sub_const 1).mul_const N).exp
  rw [hder.deriv]
  norm_num

/-- For the suddenly stopped charge, the difference (|J|² − |J⁰|²)/q² simplifies to b²(1 − u²)/(w²(1 − bu)²). -/
theorem stopped_charge_current_sq_sub_charge_density_sq (w b u : ℝ) (hw : 0 < w) (hb : 0 < b) (hne : (w - w * b * u) ^ 2 ≠ 0)
    (hne1 : w - w * b * u ≠ 0) (hne2 : w ^ 2 * (1 - b * u) ^ 2 ≠ 0) :
    b ^ 2 / (w - w * b * u) ^ 2 - (1 / (w - w * b * u) - 1 / w) ^ 2 = b ^ 2 * (1 - u ^ 2) / (w ^ 2 * (1 - b * u) ^ 2) := by
  grind

/-- The phase-space factor 2πw²/((2π)³·2w), multiplied by 4π = q²/α and by the factor 1/w² from |J|² − |J⁰|², equals 1/(2πw), where w is the photon frequency. -/
theorem photon_spectrum_prefactor_eq_inv_two_pi_frequency (w : ℝ) (hw : 0 < w) :
    2 * π * w ^ 2 / ((2 * π) ^ 3 * 2 * w) * 4 * π / w ^ 2 = 1 / (2 * π * w) := by
  field_simp
  ring

/-- Under the substitution w = 1 − bu, that is u = (1 − w)/b, the numerator b²(1 − u²) of the angular distribution becomes −(1 − b²) + 2w − w². -/
theorem angular_numerator_after_substitution (w b : ℝ) (hw : 0 < w) (hb : 0 < b) :
    b ^ 2 * (1 - ((1 - w) / b) ^ 2) = (-(1 - b ^ 2)) + 2 * w - w ^ 2 := by
  field_simp
  ring

end PoissonPhotonEmissionByAClassical
